import Mathlib

/-!
# Parabolic Coordinates and Thermal Drift of a Waveguide Cutoff

The first theorem concerns parabolic coordinates u and v in the plane, in which the Cartesian coordinates of a point are u² − v² and 2uv. The squared scale factor of u is the sum of the squares of the derivatives of these two Cartesian coordinates with respect to u, at fixed v.

The second theorem concerns the cutoff frequency of a hollow waveguide with vacuum inside and a perfectly conducting wall. The tube expands freely and equally in all directions, and its cutoff frequency is inversely proportional to its size. Here x is the linear thermal expansion coefficient, taken as positive, and s is the temperature change from a reference temperature. Every length of the tube grows by the factor 1 + x·s, so 1/(1 + x·s) is the cutoff frequency divided by its value at the reference temperature.
-/

open Real

namespace ParabolicCoordinatesAndThermalDriftOf

/-- In parabolic coordinates, the squared scale factor of u equals 4u² + 4v². -/
theorem parabolic_scale_factor_sq_eq (u v : ℝ) :
    (deriv (fun u ↦ u ^ 2 - v ^ 2) u) ^ 2 + (deriv (fun u ↦ 2 * u * v) u) ^ 2 = 4 * u ^ 2 + 4 * v ^ 2 := by
  have hder1 : HasDerivAt (fun u ↦ u ^ 2 - v ^ 2) _ u :=
    ((hasDerivAt_id' _).fun_pow 2).sub_const (v ^ 2)
  have hder2 : HasDerivAt (fun u ↦ 2 * u * v) _ u :=
    ((hasDerivAt_id' _).const_mul 2).mul_const v
  rw [hder1.deriv, hder2.deriv]
  ring

/-- At the reference temperature, the derivative of the relative cutoff frequency with respect to the temperature change is minus the linear thermal expansion coefficient. -/
theorem deriv_relative_cutoff_frequency_eq_neg_expansion_coeff (x : ℝ) (hx : 0 < x) (hne : 1 + x * 0 ≠ 0) :
    deriv (fun s ↦ 1 / (1 + x * s)) 0 = -x := by
  have hder : HasDerivAt (fun s ↦ 1 / (1 + x * s)) _ 0 :=
    (hasDerivAt_const _ 1).fun_div (((hasDerivAt_id' _).const_mul x).const_add 1) (by positivity)
  rw [hder.deriv]
  ring

end ParabolicCoordinatesAndThermalDriftOf
